import Mathlib

/-!
# Spin current absorbed by a magnet on a spin Hall channel

A heavy-metal channel fills 0 ≤ z ≤ t_H and carries a uniform charge current density j0. A magnet on its top face absorbs spin through an interface of spin conductance G per area; no spin leaves the bottom. Spin transport is steady, one-dimensional and first order in the spin Hall angle th. The channel has conductivity sg and spin diffusion length lam; u = t_H/lam and g = G·lam/sg. The spin current density, in units of ħ/2e, is th·j0 − sg·dV/dz, with spin voltage V(z) = (th·j0·lam/sg)(a cosh(z/lam) + sinh(z/lam)) and a = (1 − cosh u − g sinh u)/(sinh u + g cosh u). The absorbed spin current density is eta·th·j0. For magnet footprint area A and channel width W, the gain (absorbed spin current over charge current) is th·fu·A/(W·lam). The expressions for eta and fu enter as hypotheses.
-/

open Real

namespace SpinCurrentAbsorbedByAMagnet

/-- At the top face z = u·lam, the spin current density th·j0 − sg·dV/dz equals the interface conductance G = g·sg/lam times the spin voltage V. -/
theorem spin_voltage_satisfies_interface_condition (u g th lam sg j0 : ℝ) (hu : 0 < u) (hg : 0 < g) (hth : 0 < th) (hlam : 0 < lam)
    (hsg : 0 < sg) (hj0 : 0 < j0) :
    th * j0 - sg * deriv (fun z ↦ th * j0 * lam / sg * ((1 - cosh u - g * sinh u) / (sinh u + g * cosh u) * cosh (z / lam) + sinh (z / lam))) (u * lam) = g * sg / lam * (th * j0 * lam / sg * ((1 - cosh u - g * sinh u) / (sinh u + g * cosh u) * cosh (u * lam / lam) + sinh (u * lam / lam))) := by
  have hder : HasDerivAt (fun z ↦ th * j0 * lam / sg * ((1 - cosh u - g * sinh u) / (sinh u + g * cosh u) * cosh (z / lam) + sinh (z / lam))) _ (u * lam) :=
    ((((hasDerivAt_id' _).div_const lam).cosh.const_mul ((1 - cosh u - g * sinh u) / (sinh u + g * cosh u))).fun_add ((hasDerivAt_id' _).div_const lam).sinh).const_mul (th * j0 * lam / sg)
  rw [hder.deriv]
  field_simp
  ring

/-- The absorbed fraction eta of the spin Hall current density, given as the product of the thickness factor 1 − sech u and the interface factor g/(g + tanh u), equals g(cosh u − 1)/(sinh u + g cosh u). -/
theorem absorbed_fraction_eq_single_quotient (u g eta : ℝ) (hu : 0 < u) (hg : 0 < g)
    (eeta : eta = (1 - 1 / cosh u) * g / (g + tanh u)) :
    eta = g * (cosh u - 1) / (sinh u + g * cosh u) := by
  subst eeta
  simp only [Real.sinh_eq, Real.cosh_eq, Real.tanh_eq_sinh_div_cosh]
  field_simp
  ring

/-- The squared denominator of the interface factor, (g + tanh u)², minus 4g tanh u equals (g − tanh u)². -/
theorem interface_denominator_sq_sub_four_g_tanh_eq_square (u g : ℝ) (hu : 0 < u) (hg : 0 < g) :
    (g + tanh u) ^ 2 - 4 * g * tanh u = (g - tanh u) ^ 2 := by
  ring

/-- The difference between tanh u and the thickness factor 1 − sech u equals (1 − exp(−u))/cosh u. -/
theorem tanh_sub_thickness_factor_eq (u : ℝ) (hu : 0 < u) :
    tanh u - (1 - 1 / cosh u) = (1 - exp (-u)) / cosh u := by
  simp only [Real.sinh_eq, Real.cosh_eq, Real.tanh_eq_sinh_div_cosh]
  field_simp
  ring

/-- The factor of the gain fu = g(cosh u − 1)/[u(sinh u + g cosh u)] equals the absorbed fraction eta = (1 − sech u)·g/(g + tanh u) divided by the reduced thickness u. -/
theorem gain_factor_eq_absorbed_fraction_div_thickness (u g eta fu : ℝ) (hu : 0 < u) (hg : 0 < g)
    (eeta : eta = (1 - 1 / cosh u) * g / (g + tanh u))
    (efu : fu = g * (cosh u - 1) / (u * (sinh u + g * cosh u))) :
    fu = eta / u := by
  subst efu eeta
  simp only [Real.sinh_eq, Real.cosh_eq, Real.tanh_eq_sinh_div_cosh]
  field_simp
  ring

end SpinCurrentAbsorbedByAMagnet
